import Mathlib

/-!
# Exhaustion of an etchant in a well-mixed bath and a static layer

A closed liquid of volume Vv etches a flat solid of constant exposed area Aa. The surface consumes etchant irreversibly, with flux k1 times the surface concentration. A transport layer storing nothing supplies k2 times the difference between bulk and surface concentrations. Kk is the overall coefficient, flux per bulk concentration, and t is time. cc is the bulk concentration in the flux identities and the initial concentration in the exponential decay.

Alternatively, a motionless layer of depth hh covers a wafer with exposed fraction th, treated as a uniform surface with coefficient th·k1. The etchant diffuses with coefficient Dd, z is the height above the wafer, and x is the dimensionless wavenumber of a cosine mode. Φ(z) is the integral over all time of the concentration divided by its initial value; its layer average is the exhaustion time τ. All parameters are positive.
-/

open Real

namespace ExhaustionOfAnEtchantInA

/-- At the surface concentration k2·cc/(k1 + k2), the flux supplied through the transport layer equals the flux consumed by the surface, k1·k2·cc/(k1 + k2). -/
theorem supply_flux_equals_surface_consumption (k1 k2 cc : ℝ) (hk1 : 0 < k1) (hk2 : 0 < k2) (hcc : 0 < cc) :
    k2 * (cc - k2 * cc / (k1 + k2)) = k1 * k2 * cc / (k1 + k2) := by
  field_simp
  ring

/-- The flux k1·k2·cc/(k1 + k2) equals the bulk concentration divided by the sum of the reaction resistance 1/k1 and the transport resistance 1/k2. -/
theorem reciprocal_coefficients_add_in_flux (k1 k2 cc : ℝ) (hk1 : 0 < k1) (hk2 : 0 < k2) (hcc : 0 < cc) :
    k1 * k2 * cc / (k1 + k2) = cc / (1 / k1 + 1 / k2) := by
  field_simp
  ring

/-- For t > 0, the concentration c(t) = cc·exp(−Kk·Aa·t/Vv) satisfies the etchant balance of the well-mixed bath, Vv·dc/dt = −Kk·Aa·c. -/
theorem exponential_decay_satisfies_well_mixed_balance (t cc Kk Aa Vv : ℝ) (ht : 0 < t) (hcc : 0 < cc) (hKk : 0 < Kk) (hAa : 0 < Aa)
    (hVv : 0 < Vv) :
    Vv * deriv (fun t ↦ cc * exp ((-Kk) * Aa * t / Vv)) t = (-Kk) * Aa * cc * exp ((-Kk) * Aa * t / Vv) := by
  have hder : HasDerivAt (fun t ↦ cc * exp ((-Kk) * Aa * t / Vv)) _ t :=
    (((hasDerivAt_id' _).const_mul ((-Kk) * Aa)).div_const Vv).exp.const_mul cc
  rw [hder.deriv]
  field_simp

/-- For the mode cos(x·(1 − z/hh)), the diffusive flux into the wafer, Dd times the z-derivative at z = 0, equals (Dd·x/hh)·sin x. -/
theorem cosine_mode_diffusive_flux_at_wafer (x Dd hh : ℝ) (hx : 0 < x) (hDd : 0 < Dd) (hhh : 0 < hh) :
    Dd * deriv (fun z ↦ cos (x * (1 - z / hh))) 0 = Dd * x / hh * sin x := by
  have hder : HasDerivAt (fun z ↦ cos (x * (1 - z / hh))) _ 0 :=
    ((((hasDerivAt_id' _).div_const hh).const_sub 1).const_mul x).cos
  rw [hder.deriv]
  ring

/-- The profile Φ(z) = hh/(th·k1) + (hh·z − z²/2)/Dd satisfies the boundary condition at the wafer, Dd·Φ′(0) = th·k1·Φ(0). -/
theorem time_integrated_profile_satisfies_wafer_condition (k1 Dd hh th : ℝ) (hk1 : 0 < k1) (hDd : 0 < Dd) (hhh : 0 < hh) (hth : 0 < th) :
    Dd * deriv (fun z ↦ hh / (th * k1) + (hh * z - z ^ 2 / 2) / Dd) 0 = th * k1 * (hh / (th * k1) + (hh * 0 - 0 ^ 2 / 2) / Dd) := by
  have hder : HasDerivAt (fun z ↦ hh / (th * k1) + (hh * z - z ^ 2 / 2) / Dd) _ 0 :=
    ((((hasDerivAt_id' _).const_mul hh).fun_sub (((hasDerivAt_id' _).fun_pow 2).div_const 2)).div_const Dd).const_add (hh / (th * k1))
  rw [hder.deriv]
  field_simp
  ring

/-- With the exhaustion time τ = hh/(th·k1) + hh²/(3·Dd), the overall coefficient hh/(th·τ) of the static layer equals k1/(1 + Bi/3), where Bi = th·k1·hh/Dd is the Biot number. -/
theorem static_layer_overall_coefficient_in_terms_of_biot_number (k1 Dd hh th : ℝ) (hk1 : 0 < k1) (hDd : 0 < Dd) (hhh : 0 < hh) (hth : 0 < th) :
    hh / (th * (hh / (th * k1) + hh ^ 2 / (3 * Dd))) = k1 / (1 + th * k1 * hh / (3 * Dd)) := by
  field_simp

end ExhaustionOfAnEtchantInA
